import Mathlib

/-!
# Four switched RC loads: periodic steady state and equivalent resonator

A current I₀e^(jωt) feeds four equal parallel RC loads through switches, each closed in turn for a time a, a quarter of the local oscillator period. With s = 1/(RC) + jω, and vstart the first load's voltage when its switch closes, divided by I₀/C, the steady-state condition is vstart + (e^(sa) − 1)/s = e^(4sa)·vstart. In the circuit s is complex; the first theorem takes s and vstart real.

Near the local oscillator's angular frequency w0, the input impedance, apart from the switch resistance, is approximately that of a parallel resonator tuned to w0. With c1 the capacitance of this resonator (distinct from the load's C) and 1/(w0²·c1) its inductance, its susceptance at angular frequency w is w·c1 − w0²·c1/w.
-/

open Real

namespace FourSwitchedRcLoadsPeriodicSteady

/-- For real s > 0 and slot length a > 0, the scaled start voltage vstart = (e^(sa) − 1)/(s·(e^(4sa) − 1)), with nonzero denominator, satisfies the steady-state condition vstart + (e^(sa) − 1)/s = e^(4sa)·vstart. -/
theorem start_voltage_satisfies_steady_state_condition_for_real_s (s a vstart : ℝ) (hs : 0 < s) (ha : 0 < a) (hne : s * (exp (4 * s * a) - 1) ≠ 0)
    (evstart : vstart = (exp (s * a) - 1) / (s * (exp (4 * s * a) - 1))) :
    vstart + (exp (s * a) - 1) / s = exp (4 * s * a) * vstart := by
  subst evstart
  grind

/-- For a parallel resonator with capacitance c1 > 0 tuned to w0 > 0, the derivative of the susceptance w·c1 − w0²·c1/w with respect to the angular frequency w equals 2·c1 at w = w0. -/
theorem resonator_susceptance_slope_at_resonance_is_twice_capacitance (w0 c1 : ℝ) (hw0 : 0 < w0) (hc1 : 0 < c1) :
    deriv (fun w ↦ w * c1 - w0 ^ 2 * c1 / w) w0 = 2 * c1 := by
  have hder : HasDerivAt (fun w ↦ w * c1 - w0 ^ 2 * c1 / w) _ w0 :=
    ((hasDerivAt_id' _).mul_const c1).fun_sub ((hasDerivAt_const _ (w0 ^ 2 * c1)).fun_div (hasDerivAt_id' _) (by positivity))
  rw [hder.deriv]
  field_simp
  ring

end FourSwitchedRcLoadsPeriodicSteady
